import Mathlib

/-!
# Ebers–Moll Currents and Junction Ratios of a Saturated Bipolar Transistor

An npn transistor in steady state at uniform temperature T follows the Ebers–Moll equations IE = IES·X − aR·ICS·Y and IC = aF·IES·X − ICS·Y, with reciprocity aF·IES = aR·ICS = Is. IC and IB = IE − IC are the collector and base currents into the device, IE the emitter current out of it. X = exp(vBE/VT) − 1 and Y = exp(vBC/VT) − 1, with the intrinsic base-emitter and base-collector voltages vBE and vBC and VT = kB·T/q. aF and aR are the fractions of the emitter-junction and collector-junction currents that reach the far junction. The forward gain aF/(1 − aF) is bfa or bF, the reverse gain aR/(1 − aR) is bra or bR. k is IC/IB, kp is −IE/IB, s is the smaller of X and Y, and r is the larger divided by s.
-/

open Real

namespace EbersMollCurrentsAndJunctionRatios

/-- The collector current Is·X − (Is/aR)·Y equals Is·[X − (1 + 1/bra)·Y] when written with the reverse gain. -/
theorem collector_current_in_terms_of_reverse_gain (aR X Y Is bra : ℝ) (haR : 0 < aR) (hX : 0 < X) (hY : 0 < Y) (hIs : 0 < Is)
    (hne : 1 - aR ≠ 0) (hne1 : bra ≠ 0) (ebra : bra = aR / (1 - aR)) :
    Is * X - Is / aR * Y = Is * (X - (1 + 1 / bra) * Y) := by
  subst ebra
  field_simp
  ring

/-- The emitter current minus the collector current, which is the base current, equals Is·(X/bfa + Y/bra). -/
theorem base_current_from_emitter_minus_collector_current (aF aR X Y Is bfa bra : ℝ) (haF : 0 < aF) (haR : 0 < aR) (hX : 0 < X) (hY : 0 < Y)
    (hIs : 0 < Is) (hne : 1 - aF ≠ 0) (hne1 : 1 - aR ≠ 0) (hne2 : bfa ≠ 0) (hne3 : bra ≠ 0)
    (ebfa : bfa = aF / (1 - aF)) (ebra : bra = aR / (1 - aR)) :
    Is / aF * X - Is * Y - (Is * X - Is / aR * Y) = Is * (X / bfa + Y / bra) := by
  subst ebra ebfa
  field_simp
  ring

/-- The quotient of the separate solutions for X and Y at a given current ratio k equals [1 + (1 + k)/bR] / (1 − k/bF). -/
theorem junction_ratio_from_separate_solutions (bF bR k : ℝ) (hbF : 0 < bF) (hbR : 0 < bR) (hne : bR * (bF - k) ≠ 0)
    (hne1 : 1 - k / bF ≠ 0) :
    bF * (1 + bR + k) / (bR * (bF - k)) = (1 + (1 + k) / bR) / (1 - k / bF) := by
  field_simp
  ring

/-- Putting k = −1 − kp into the expression for X/Y turns it into (1 − kp/bR) / [1 + (1 + kp)/bF], written with the current ratio kp of the inverted mode. -/
theorem junction_ratio_in_inverted_mode (bF bR kp : ℝ) (hbF : 0 < bF) (hbR : 0 < bR) (hne : 1 - ((-1) - kp) / bF ≠ 0)
    (hne1 : 1 + (1 + kp) / bF ≠ 0) :
    (1 + (1 + ((-1) - kp)) / bR) / (1 - ((-1) - kp) / bF) = (1 - kp / bR) / (1 + (1 + kp) / bF) := by
  ring

/-- The ratio (1 + r·s)/(1 + s) of the larger to the smaller junction exponential equals r times the correction factor [1 + 1/(r·s)] / (1 + 1/s). -/
theorem exponential_ratio_as_junction_ratio_times_correction (r s : ℝ) (hr : 0 < r) (hs : 0 < s) :
    (1 + r * s) / (1 + s) = r * (1 + 1 / (r * s)) / (1 + 1 / s) := by
  field_simp
  ring

end EbersMollCurrentsAndJunctionRatios
